import Mathlib

/-!
# Step responses of one RC section and of two buffered RC sections

An ideal voltage source feeds, through a resistance R, a node with capacitance C to ground. R and C are constant, and the node is unloaded. The node voltage x and the input voltage u, both counted from the resting level, obey RC dx/dt = u − x. In the theorems, ts is the time constant RC, t is the time since a unit step was applied to the input of the resting circuit, and deriv is the derivative with respect to t. Both t and ts are positive. The step response of one section is 1 − exp(−t/ts). When this section drives an identical second section through an ideal buffer, the step response at the second node is 1 − (1 + t/ts) exp(−t/ts). The theorems take these two expressions as given and concern their time derivatives.
-/

open Real

namespace StepResponsesOfOneRcSection

/-- For t > 0, the step response x = 1 − exp(−t/ts) of one section satisfies ts dx/dt + x = 1, the RC equation with unit input. -/
theorem one_section_step_response_satisfies_rc_equation (t ts : ℝ) (ht : 0 < t) (hts : 0 < ts) :
    ts * deriv (fun t ↦ 1 - exp ((-t) / ts)) t + (1 - exp ((-t) / ts)) = 1 := by
  have hder : HasDerivAt (fun t ↦ 1 - exp ((-t) / ts)) _ t :=
    ((hasDerivAt_id' _).fun_neg.div_const ts).exp.const_sub 1
  rw [hder.deriv]
  field_simp
  ring

/-- For t > 0, ts times the slope of the two-section step response equals the one-section response minus the two-section response. This is the RC equation of the second section with the first node's voltage as its input. -/
theorem two_section_step_response_satisfies_second_section_equation (t ts : ℝ) (ht : 0 < t) (hts : 0 < ts) :
    ts * deriv (fun t ↦ 1 - (1 + t / ts) * exp ((-t) / ts)) t = 1 - exp ((-t) / ts) - (1 - (1 + t / ts) * exp ((-t) / ts)) := by
  have hder : HasDerivAt (fun t ↦ 1 - (1 + t / ts) * exp ((-t) / ts)) _ t :=
    ((((hasDerivAt_id' _).div_const ts).const_add 1).fun_mul ((hasDerivAt_id' _).fun_neg.div_const ts).exp).const_sub 1
  rw [hder.deriv]
  field_simp
  ring

/-- For t > 0, the two-section step response 1 − (1 + t/ts) exp(−t/ts) has the slope t exp(−t/ts)/ts². -/
theorem two_section_step_response_slope (t ts : ℝ) (ht : 0 < t) (hts : 0 < ts) :
    deriv (fun t ↦ 1 - (1 + t / ts) * exp ((-t) / ts)) t = t * exp ((-t) / ts) / ts ^ 2 := by
  have hder : HasDerivAt (fun t ↦ 1 - (1 + t / ts) * exp ((-t) / ts)) _ t :=
    ((((hasDerivAt_id' _).div_const ts).const_add 1).fun_mul ((hasDerivAt_id' _).fun_neg.div_const ts).exp).const_sub 1
  rw [hder.deriv]
  ring

end StepResponsesOfOneRcSection
